import Mathlib

/-!
# Copper–hydrogen interdiffusion coefficient in an ion-exchange bead

Cu²⁺ (A, charge number zA = 2) and H⁺ (B, zB = 1) redistribute between two equal, well-mixed cells of a cation-exchange bead. The ions are ideal, with constant diffusivities DA (copper) and DB (hydrogen). Each cell is electroneutral, no current flows, and there are no co-ions, convection or swelling. The Nernst–Planck fluxes then give the interdiffusion coefficient

DA·DB·(zA²·cA + zB²·cB)/(zA²·cA·DA + zB²·cB·DB),

which is taken as the starting point; cA and cB are concentrations averaged over the cells. X is the amount of fixed negative charge in moles per unit volume, equal in both cells. x is the average fraction of this charge balanced by copper, so cA = X·x/2 and cB = X·(1 − x). Dx denotes DA·DB·(1 + x)/(2x·DA + (1 − x)·DB), the copper–hydrogen interdiffusion coefficient at composition x.
-/

open Real

namespace CopperHydrogenInterdiffusionCoefficientInAn

/-- With charge numbers 2 and 1 and concentrations X·x/2 and X·(1 − x), the general expression for the interdiffusion coefficient equals Dx = DA·DB·(1 + x)/(2x·DA + (1 − x)·DB), provided the denominators are nonzero. The fixed charge concentration X cancels. -/
theorem interdiffusion_coefficient_in_terms_of_copper_fraction (DA DB X x Dx : ℝ) (hDA : 0 < DA) (hDB : 0 < DB) (hX : 0 < X) (hx : 0 < x)
    (hne : 2 * x * DA + (1 - x) * DB ≠ 0)
    (hne1 : 2 ^ 2 * (X * x / 2) * DA + 1 ^ 2 * (X * (1 - x)) * DB ≠ 0)
    (eDx : Dx = DA * DB * (1 + x) / (2 * x * DA + (1 - x) * DB)) :
    DA * DB * (2 ^ 2 * (X * x / 2) + 1 ^ 2 * (X * (1 - x))) / (2 ^ 2 * (X * x / 2) * DA + 1 ^ 2 * (X * (1 - x)) * DB) = Dx := by
  subst eDx
  field_simp
  ring

/-- The reciprocal of the nonzero interdiffusion coefficient Dx is the sum of the reciprocal hydrogen diffusivity 1/DB with weight 2x/(1 + x) and the reciprocal copper diffusivity 1/DA with weight (1 − x)/(1 + x). -/
theorem reciprocal_interdiffusion_coefficient_as_weighted_sum (DA DB x Dx : ℝ) (hDA : 0 < DA) (hDB : 0 < DB) (hx : 0 < x)
    (hne : 2 * x * DA + (1 - x) * DB ≠ 0) (hne1 : Dx ≠ 0)
    (eDx : Dx = DA * DB * (1 + x) / (2 * x * DA + (1 - x) * DB)) :
    1 / Dx = 2 * x / ((1 + x) * DB) + (1 - x) / ((1 + x) * DA) := by
  subst eDx
  field_simp

end CopperHydrogenInterdiffusionCoefficientInAn
